import Mathlib

/-!
# Dislocation between an elastic layer and a half-space: interface constants and compliances

A dislocation lies in the interface yy = 0 between a layer (thickness dd, shear modulus mu1, traction-free top) and a half-space below (shear modulus mu2). Both are isotropic and linear elastic with Poisson ratio nv; yy is the height. Define mred = mu1·mu2/(mu1+mu2), gam = (1−2nv)/(2(1−nv)), the mismatch parameter bet = gam·(mu2−mu1)/(mu1+mu2) and kap = 3−4nv. The coefficients p1 = kap/mu1+1/mu2 and p2 = kap/mu2+1/mu1 link the near-core complex potentials' amplitudes to the edge Burgers vector.

For a Fourier mode of wavenumber qq along the interface direction x, both xi and xq denote qq·dd; Sh = sinh(xi), Ch = cosh(xi), Dx = Sh²−xi². The plane-strain compliances (interface displacement per traction) are taken as given, in units of (1−nv)/qq. Their xx entries are (Sh·Ch−xi)/(Dx·mu1) for the layer and 1/mu2 for the half-space; their xy entries are i(gam+xi²/Dx)/mu1 and −i·gam/mu2. The two bodies' compliances add.
-/

open Real

namespace DislocationBetweenAnElasticLayerAnd

/-- The coefficients p1 and p2 of the edge dislocation field add up to 4(1−nv)/mred. -/
theorem edge_coefficients_sum (mu1 mu2 nv mred kap p1 p2 : ℝ) (hmu1 : 0 < mu1) (hmu2 : 0 < mu2) (hnv : 0 < nv)
    (emred : mred = mu1 * mu2 / (mu1 + mu2)) (ekap : kap = 3 - 4 * nv)
    (ep1 : p1 = kap / mu1 + 1 / mu2) (ep2 : p2 = kap / mu2 + 1 / mu1) :
    p1 + p2 = 4 * (1 - nv) / mred := by
  subst ep2 ep1 ekap emred
  field_simp
  ring

/-- The ratio (p1−p2)/(p1+p2) equals the elastic mismatch parameter bet. -/
theorem edge_coefficients_contrast_eq_mismatch (mu1 mu2 nv gam bet kap p1 p2 : ℝ) (hmu1 : 0 < mu1) (hmu2 : 0 < mu2) (hnv : 0 < nv)
    (hne : 2 * (1 - nv) ≠ 0) (hne1 : p1 + p2 ≠ 0)
    (egam : gam = (1 - 2 * nv) / (2 * (1 - nv)))
    (ebet : bet = gam * (mu2 - mu1) / (mu1 + mu2)) (ekap : kap = 3 - 4 * nv)
    (ep1 : p1 = kap / mu1 + 1 / mu2) (ep2 : p2 = kap / mu2 + 1 / mu1) :
    (p1 - p2) / (p1 + p2) = bet := by
  subst ep2 ep1 ekap ebet egam
  grind

/-- For the antiplane displacement u = cosh(qq·(dd−yy)) in the layer, the ratio of u to the traction −mu1·du/dyy on the underside yy = 0 is coth(xq)/(mu1·qq). -/
theorem layer_antiplane_compliance (mu1 qq dd xq : ℝ) (hmu1 : 0 < mu1) (hqq : 0 < qq) (hdd : 0 < dd)
    (hne : (-mu1) * deriv (fun yy ↦ cosh (qq * (dd - yy))) 0 ≠ 0) (exq : xq = qq * dd) :
    cosh (qq * (dd - 0)) / ((-mu1) * deriv (fun yy ↦ cosh (qq * (dd - yy))) 0) = cosh xq / (sinh xq * mu1 * qq) := by
  subst exq
  have hder : HasDerivAt (fun yy ↦ cosh (qq * (dd - yy))) _ 0 :=
    (((hasDerivAt_id' _).const_sub dd).const_mul qq).cosh
  rw [hder.deriv]
  ring

/-- In units of (1−nv)/qq, the xx compliances of the layer and the half-space add up to (1 − a + a·(Sh·Ch−xi)/Dx)/mred, where a = mred/mu1. -/
theorem summed_compliance_xx_entry (mu1 mu2 xi Ch Sh Dx mred : ℝ) (hmu1 : 0 < mu1) (hmu2 : 0 < mu2) (hxi : 0 < xi)
    (hne : Dx * mu1 ≠ 0) (hne1 : Dx ≠ 0) (eCh : Ch = cosh xi) (eSh : Sh = sinh xi)
    (eDx : Dx = Sh ^ 2 - xi ^ 2) (emred : mred = mu1 * mu2 / (mu1 + mu2)) :
    (Sh * Ch - xi) / (Dx * mu1) + 1 / mu2 = (1 - mred / mu1 + mred / mu1 * (Sh * Ch - xi) / Dx) / mred := by
  subst emred eDx eSh eCh
  field_simp
  ring

/-- In units of i(1−nv)/qq, the xy compliances of the layer and the half-space add up to (bet + a·xi²/Dx)/mred, where a = mred/mu1. -/
theorem summed_compliance_xy_entry (mu1 mu2 xi nv Sh Dx gam bet mred : ℝ) (hmu1 : 0 < mu1) (hmu2 : 0 < mu2) (hxi : 0 < xi)
    (hnv : 0 < nv) (hne : 2 * (1 - nv) ≠ 0) (hne1 : Dx ≠ 0) (eSh : Sh = sinh xi)
    (eDx : Dx = Sh ^ 2 - xi ^ 2) (egam : gam = (1 - 2 * nv) / (2 * (1 - nv)))
    (ebet : bet = gam * (mu2 - mu1) / (mu1 + mu2)) (emred : mred = mu1 * mu2 / (mu1 + mu2)) :
    (gam + xi ^ 2 / Dx) / mu1 - gam / mu2 = (bet + mred / mu1 * xi ^ 2 / Dx) / mred := by
  subst emred ebet egam eDx eSh
  field_simp
  ring

end DislocationBetweenAnElasticLayerAnd
